import Mathlib

/-!
# Electromigration stress in a finite wire arm: boundary values of the Laplace-transformed profile

A straight wire arm of length Ls runs from a junction (xs = 0) to a barrier that blocks atoms (xs = Ls). After a constant current is switched on, the stress change u, initially zero, obeys Korhonen's equation ∂u/∂t = κ ∂²u/∂xs², with stress diffusivity κ. The barrier requires ∂u/∂xs + Gs = 0. Here Gs = eZ*ρj/Ω is the electron-wind drive (elementary charge e, effective charge number Z*, resistivity ρ, current density j, atomic volume Ω), positive when electrons flow away from the junction.

With ps the Laplace variable conjugate to time, qs = √(ps/κ), and us the transformed stress change at the junction, the transformed profile is

û(xs) = [us·cosh(qs·(Ls − xs)) − (Gs/(ps·qs))·sinh(qs·xs)]/cosh(qs·Ls).

The theorems check its two boundary conditions, taking qs, Ls, Gs, us and ps as positive real numbers.
-/

open Real

namespace ElectromigrationStressInAFiniteWire

/-- At the junction, xs = 0, the transformed stress profile takes the value us. -/
theorem transformed_stress_at_junction_eq_node_value (qs Ls Gs us ps : ℝ) (hqs : 0 < qs) (hLs : 0 < Ls) (hGs : 0 < Gs) (hus : 0 < us)
    (hps : 0 < ps) :
    (us * cosh (qs * (Ls - 0)) - Gs / (ps * qs) * sinh (qs * 0)) / cosh (qs * Ls) = us := by
  simp only [Real.sinh_eq, Real.cosh_eq, Real.tanh_eq_sinh_div_cosh]
  field_simp
  ring

/-- At the far end, xs = Ls, the derivative of the transformed stress profile with respect to xs equals −Gs/ps. This is the Laplace-transformed condition of zero atomic flux at the barrier. -/
theorem transformed_stress_slope_at_blocking_end (qs Ls Gs us ps : ℝ) (hqs : 0 < qs) (hLs : 0 < Ls) (hGs : 0 < Gs) (hus : 0 < us)
    (hps : 0 < ps) :
    deriv (fun xs ↦ (us * cosh (qs * (Ls - xs)) - Gs / (ps * qs) * sinh (qs * xs)) / cosh (qs * Ls)) Ls = (-Gs) / ps := by
  have hder : HasDerivAt (fun xs ↦ (us * cosh (qs * (Ls - xs)) - Gs / (ps * qs) * sinh (qs * xs)) / cosh (qs * Ls)) _ Ls :=
    (((((hasDerivAt_id' _).const_sub Ls).const_mul qs).cosh.const_mul us).fun_sub (((hasDerivAt_id' _).const_mul qs).sinh.const_mul (Gs / (ps * qs)))).div_const (cosh (qs * Ls))
  rw [hder.deriv]
  simp only [Real.sinh_eq, Real.cosh_eq, Real.tanh_eq_sinh_div_cosh]
  field_simp
  ring

end ElectromigrationStressInAFiniteWire
